import Mathlib

/-!
# Maximum thickness of a fully depleted film: doping and temperature slopes

A uniformly doped p-type semiconductor film on an insulator, with zero field at its back interface, is fully depleted at front threshold if it is thinner than t_max = √(4εφ/(q·dd)). Here ε is the permittivity, q the elementary charge, dd the acceptor density and φ = (kT/q)·ln(dd/nn) the Fermi potential, with nn the intrinsic carrier density. Depletion is sharp, and the threshold surface potential is 2φ.

At fixed temperature, ln t_max equals (ln(ln(dd/nn)) − ln dd)/2 up to a constant.

For the temperature dependence, tt is the thermal voltage kT/q and gg is the constant band gap divided by q. The bands are parabolic and nondegenerate, and the geometric mean of their effective densities of states is n3·tt^(3/2), with n3 constant. This gives φ = gg/2 − tt·ln(n3·tt^(3/2)/dd).
-/

open Real

namespace MaximumThicknessOfAFullyDepleted

/-- At fixed temperature and intrinsic density, the logarithmic slope d ln t_max / d ln dd of the maximum thickness with doping is −(1 − 1/ln(dd/nn))/2. -/
theorem log_slope_of_max_thickness_in_doping (dd nn : ℝ) (hdd : 0 < dd) (hnn : 0 < nn) (hne : log (dd / nn) ≠ 0) :
    dd * deriv (fun dd ↦ (log (log (dd / nn)) - log dd) / 2) dd = (-(1 - 1 / log (dd / nn))) / 2 := by
  have hder : HasDerivAt (fun dd ↦ (log (log (dd / nn)) - log dd) / 2) _ dd :=
    (((((hasDerivAt_id' _).div_const nn).log (by positivity)).log hne).fun_sub ((hasDerivAt_id' _).log (by positivity))).div_const 2
  rw [hder.deriv]
  field_simp
  ring

/-- At fixed doping, the derivative of the Fermi potential with respect to the thermal voltage tt is −(ln(n3·tt^(3/2)/dd) + 3/2). -/
theorem deriv_fermi_potential_in_thermal_voltage (dd tt gg n3 : ℝ) (hdd : 0 < dd) (htt : 0 < tt) (hgg : 0 < gg) (hn3 : 0 < n3) :
    deriv (fun tt ↦ gg / 2 - tt * log (n3 * (√tt) ^ 3 / dd)) tt = -(log (n3 * (√tt) ^ 3 / dd) + 3 / 2) := by
  have hder : HasDerivAt (fun tt ↦ gg / 2 - tt * log (n3 * (√tt) ^ 3 / dd)) _ tt :=
    ((hasDerivAt_id' _).fun_mul ((((((hasDerivAt_id' _).sqrt (by positivity)).fun_pow 3).const_mul n3).div_const dd).log (by positivity))).const_sub (gg / 2)
  rw [hder.deriv]
  grind

end MaximumThicknessOfAFullyDepleted
